import Mathlib

/-!
# Via-open fraction corrected for diagnosis confusion

Failing logic dies have one of two causes, a via open or a metal open, and scan diagnosis calls each die one or the other. The fraction of via opens in the population is p. A die is called "via open" with probability a if its cause is a via open and b if it is a metal open, so the total probability of this call is q = b + (a − b)p. The dies are independent draws, and a and b are the same for all dies of a given cause. The corrected estimate of p is the observed fraction of via-open calls minus b, divided by a − b. Its variance times the number of diagnosed dies is g = q(1 − q)/(a − b)². Further symbols are d = a − b, w = (a + b)/2, and the errors x and y (assumed minus true value) of the a and b used in the correction.
-/

open Real

namespace ViaOpenFractionCorrectedForDiagnosis

/-- The variance g is the sum of the term p(1 − p) from the sampling of causes and a term from the confusion of calls. -/
theorem variance_eq_sampling_add_confusion (a b p q g : ℝ) (ha : 0 < a) (hb : 0 < b) (hp : 0 < p) (hne : (a - b) ^ 2 ≠ 0)
    (eq : q = b + (a - b) * p) (eg : g = q * (1 - q) / (a - b) ^ 2) :
    g = p * (1 - p) + (p * a * (1 - a) + (1 - p) * b * (1 - b)) / (a - b) ^ 2 := by
  subst eg eq
  grind

/-- The variance g is a quadratic polynomial in the via-open fraction p, with the constant term b(1 − b)/(a − b)² due to metal opens called via open. -/
theorem variance_expansion_in_via_fraction (a b p q g : ℝ) (ha : 0 < a) (hb : 0 < b) (hp : 0 < p) (hne : (a - b) ^ 2 ≠ 0)
    (hne1 : a - b ≠ 0) (eq : q = b + (a - b) * p) (eg : g = q * (1 - q) / (a - b) ^ 2) :
    g = b * (1 - b) / (a - b) ^ 2 + (1 - 2 * b) * p / (a - b) - p ^ 2 := by
  subst eg eq
  field_simp
  ring

/-- The variance g is a quadratic polynomial in the metal-open fraction 1 − p, with the constant term a(1 − a)/(a − b)² due to via opens called metal open. -/
theorem variance_expansion_in_metal_fraction (a b p q g : ℝ) (ha : 0 < a) (hb : 0 < b) (hp : 0 < p) (hne : (a - b) ^ 2 ≠ 0)
    (hne1 : a - b ≠ 0) (eq : q = b + (a - b) * p) (eg : g = q * (1 - q) / (a - b) ^ 2) :
    g = a * (1 - a) / (a - b) ^ 2 + (2 * a - 1) * (1 - p) / (a - b) - (1 - p) ^ 2 := by
  subst eg eq
  field_simp
  ring

/-- If no metal open is called via open (b = 0), the variance g equals p(1 − ap)/a. -/
theorem variance_without_false_via_calls (a p : ℝ) (ha : 0 < a) (hp : 0 < p) (hne : (a - 0) ^ 2 ≠ 0) :
    (0 + (a - 0) * p) * (1 - (0 + (a - 0) * p)) / (a - 0) ^ 2 = p * (1 - a * p) / a := by
  grind

/-- The derivative of the variance g with respect to b, at fixed a and p, is (1 + p − 2ap)/a² at b = 0. -/
theorem deriv_variance_at_zero_false_via_calls (a p : ℝ) (ha : 0 < a) (hp : 0 < p) (hne : (a - 0) ^ 2 ≠ 0) :
    deriv (fun b ↦ (b + (a - b) * p) * (1 - (b + (a - b) * p)) / (a - b) ^ 2) 0 = (1 + p - 2 * a * p) / a ^ 2 := by
  have hder : HasDerivAt (fun b ↦ (b + (a - b) * p) * (1 - (b + (a - b) * p)) / (a - b) ^ 2) _ 0 :=
    (((hasDerivAt_id' _).fun_add (((hasDerivAt_id' _).const_sub a).mul_const p)).fun_mul (((hasDerivAt_id' _).fun_add (((hasDerivAt_id' _).const_sub a).mul_const p)).const_sub 1)).fun_div (((hasDerivAt_id' _).const_sub a).fun_pow 2) (by positivity)
  rw [hder.deriv]
  grind

/-- If every via open is called via open (a = 1), the variance g equals (1 − p)(b + (1 − b)p)/(1 − b). -/
theorem variance_without_missed_via_opens (b p : ℝ) (hb : 0 < b) (hp : 0 < p) (hne : (1 - b) ^ 2 ≠ 0) (hne1 : 1 - b ≠ 0) :
    (b + (1 - b) * p) * (1 - (b + (1 - b) * p)) / (1 - b) ^ 2 = (1 - p) * (b + (1 - b) * p) / (1 - b) := by
  field_simp
  ring

/-- The derivative of the variance g with respect to a, at fixed b and p, is −(p + 2b(1 − p))/(1 − b)² at a = 1. -/
theorem deriv_variance_at_zero_missed_via_opens (b p : ℝ) (hb : 0 < b) (hp : 0 < p) (hne : (1 - b) ^ 2 ≠ 0) :
    deriv (fun a ↦ (b + (a - b) * p) * (1 - (b + (a - b) * p)) / (a - b) ^ 2) 1 = (-(p + 2 * b * (1 - p))) / (1 - b) ^ 2 := by
  have hder : HasDerivAt (fun a ↦ (b + (a - b) * p) * (1 - (b + (a - b) * p)) / (a - b) ^ 2) _ 1 :=
    (((((hasDerivAt_id' _).sub_const b).mul_const p).const_add b).fun_mul (((((hasDerivAt_id' _).sub_const b).mul_const p).const_add b).const_sub 1)).fun_div (((hasDerivAt_id' _).sub_const b).fun_pow 2) (by positivity)
  rw [hder.deriv]
  grind

/-- Written with the mean w and the difference d of the two call probabilities, the variance g is the sum of a term in 1/d², a term in 1/d and a term independent of d. -/
theorem variance_in_powers_of_call_probability_difference (p d w : ℝ) (hp : 0 < p) (hd : 0 < d) (hw : 0 < w)
    (hne : (w + d / 2 - (w - d / 2)) ^ 2 ≠ 0) :
    (w - d / 2 + (w + d / 2 - (w - d / 2)) * p) * (1 - (w - d / 2 + (w + d / 2 - (w - d / 2)) * p)) / (w + d / 2 - (w - d / 2)) ^ 2 = w * (1 - w) / d ^ 2 + (1 - 2 * w) * (p - 1 / 2) / d - (p - 1 / 2) ^ 2 := by
  grind

/-- If the correction uses a + x and b + y in place of the true a and b, the mean estimate differs from p by −(px + (1 − p)y)/(a − b + x − y). -/
theorem bias_from_wrong_call_probabilities (a b p x y q : ℝ) (ha : 0 < a) (hb : 0 < b) (hp : 0 < p) (hx : 0 < x) (hy : 0 < y)
    (hne : a + x - b - y ≠ 0) (hne1 : a - b + x - y ≠ 0) (eq : q = b + (a - b) * p) :
    (q - b - y) / (a + x - b - y) - p = (-(p * x + (1 - p) * y)) / (a - b + x - y) := by
  subst eq
  field_simp
  ring

end ViaOpenFractionCorrectedForDiagnosis
